import Mathlib

/-!
# Sputtered atoms in a gas: energy kept in a collision and diffusion between two plates

Atoms sputtered from a flat target cross a gas towards a parallel substrate. An atom first slows down in elastic collisions with gas molecules, which are treated as smooth hard spheres at rest. As is the mass of a gas molecule divided by the mass of the atom, and z is the cosine of the angle through which a collision turns the relative velocity. The slowed atom then diffuses steadily, without drift and with a constant diffusion coefficient, between the two plates, which absorb every atom that reaches them. ds is the distance from target to substrate, and xs is the distance from the target to the plane where the diffusing atoms are released. The flux from this plane to each plate is proportional to the inverse of the distance to that plate.
-/

open Real

namespace SputteredAtomsInAGasEnergy

/-- The ratio of the atom's kinetic energy after a collision to that before it, (1 + As² + 2·As·z)/(1 + As)², equals 1 − 2·As/(1 + As)² · (1 − z), which is linear in z. -/
theorem energy_ratio_linear_in_cos_scattering_angle (As z : ℝ) (hAs : 0 < As) :
    (1 + As ^ 2 + 2 * As * z) / (1 + As) ^ 2 = 1 - 2 * As / (1 + As) ^ 2 * (1 - z) := by
  field_simp
  ring

/-- With fluxes to the target and the substrate in the proportion 1/xs to 1/(ds − xs), the substrate's share of the total flux is xs/ds. -/
theorem substrate_fraction_eq_release_distance_div_separation (xs ds : ℝ) (hxs : 0 < xs) (hds : 0 < ds) (hne : 1 / xs + 1 / (ds - xs) ≠ 0)
    (hne1 : ds - xs ≠ 0) :
    1 / (ds - xs) / (1 / xs + 1 / (ds - xs)) = xs / ds := by
  grind

end SputteredAtomsInAGasEnergy
